import Mathlib

/-!
# Avalanche gain and excess noise in a blocked-impurity-band layer

In a blocked-impurity-band layer 0 ≤ x ≤ w, electrons drift to x = w and ionise neutral donors independently, with constant probability a per unit length. Donor charges do not multiply, no carrier is lost, and the blocking layer adds no gain. The variable s = aw is the layer thickness in units of the ionisation length 1/a. With n electrons collected per photoelectron, the mean gain is ⟨n⟩ and the excess noise factor is ⟨n²⟩/⟨n⟩².

Mu and Fu are the mean gain and excess noise factor for photoelectrons generated uniformly across the layer. Their expressions Mu = (exp(s) − 1)/s and Fu = s/(1 − exp(−s)) are taken as premises. For electrons injected at x = 0 instead, the excess noise factor is 2 − exp(−s), which is compared with Fu at equal s.
-/

open Real

namespace AvalancheGainAndExcessNoiseIn

/-- For uniform generation and s > 0, the excess noise factor Fu equals exp(s) divided by the mean gain Mu. -/
theorem uniform_noise_factor_eq_exp_div_mean_gain (s Fu Mu : ℝ) (hs : 0 < s) (hne : 1 - exp (-s) ≠ 0) (hne1 : Mu ≠ 0)
    (eFu : Fu = s / (1 - exp (-s))) (eMu : Mu = (exp s - 1) / s) :
    Fu = exp s / Mu := by
  subst eMu eFu
  simp only [Real.exp_add, Real.exp_sub, Real.exp_neg]
  field_simp

/-- For s > 0, the excess noise factor for uniform generation minus that for injection at the same s, multiplied by 1 − exp(−s), equals s − (1 − exp(−s))(2 − exp(−s)). -/
theorem uniform_minus_injection_noise_factor_identity (s Fu : ℝ) (hs : 0 < s) (hne : 1 - exp (-s) ≠ 0) (eFu : Fu = s / (1 - exp (-s))) :
    (Fu - (2 - exp (-s))) * (1 - exp (-s)) = s - (1 - exp (-s)) * (2 - exp (-s)) := by
  subst eFu
  field_simp

/-- For s > 0, the scaled difference of the two noise factors, s − (1 − exp(−s))(2 − exp(−s)), has derivative (1 − exp(−s))(1 − 2 exp(−s)) with respect to s. -/
theorem deriv_scaled_noise_factor_difference (s : ℝ) (hs : 0 < s) :
    deriv (fun s ↦ s - (1 - exp (-s)) * (2 - exp (-s))) s = (1 - exp (-s)) * (1 - 2 * exp (-s)) := by
  have hder : HasDerivAt (fun s ↦ s - (1 - exp (-s)) * (2 - exp (-s))) _ s :=
    (hasDerivAt_id' _).fun_sub (((hasDerivAt_id' _).fun_neg.exp.const_sub 1).fun_mul ((hasDerivAt_id' _).fun_neg.exp.const_sub 2))
  rw [hder.deriv]
  ring

end AvalancheGainAndExcessNoiseIn
